import Mathlib

/-!
# Temperature transient and peak time of an ALD calorimeter with heat loss

A surface reaction in atomic layer deposition (ALD) releases the total heat Q into a sensor of heat capacity C and uniform temperature. The reaction starts at time t = 0 and is first order with constant rate constant k. Heat is released in proportion to conversion and enters the sensor without delay. The sensor loses heat at the rate Cθ/τ, where θ is its temperature rise above the steady temperature before the pulse and τ is its constant relaxation time. No other heat source acts.

In the theorems, x = t/τ is the time in units of τ, and r = kτ is the rate constant multiplied by the relaxation time, with r > 0 and r ≠ 1. The symbol g is the temperature rise in units of Q/C, that is, Cθ/Q, at the time x. The peak of the temperature rise lies at x = ln r/(r − 1), where ln is written log.
-/

open Real

namespace TemperatureTransientAndPeakTimeOf

/-- The temperature rise r/(r − 1) · (e^(−x) − e^(−rx)), in units of Q/C, satisfies the sensor's energy balance: its derivative with respect to x plus its value g equals the scaled heating power r e^(−rx). -/
theorem temperature_rise_satisfies_energy_balance (x r g : ℝ) (hx : 0 < x) (hr : 0 < r) (hne : r - 1 ≠ 0)
    (eg : g = r / (r - 1) * (exp (-x) - exp ((-r) * x))) :
    deriv (fun x ↦ r / (r - 1) * (exp (-x) - exp ((-r) * x))) x + g = r * exp ((-r) * x) := by
  subst eg
  have hder : HasDerivAt (fun x ↦ r / (r - 1) * (exp (-x) - exp ((-r) * x))) _ x :=
    ((hasDerivAt_id' _).fun_neg.exp.fun_sub ((hasDerivAt_id' _).const_mul (-r)).exp).const_mul (r / (r - 1))
  rw [hder.deriv]
  field_simp
  ring

/-- The expression for the temperature rise is zero at x = 0, the start of the reaction. -/
theorem temperature_rise_zero_at_start (r : ℝ) (hr : 0 < r) (hne : r - 1 ≠ 0) :
    r / (r - 1) * (exp (-0) - exp ((-r) * 0)) = 0 := by
  ring

/-- The derivative of the scaled peak time ln r/(r − 1) with respect to the scaled rate constant r is (1 − 1/r − ln r)/(r − 1)². -/
theorem deriv_peak_time_wrt_rate_constant (r : ℝ) (hr : 0 < r) (hne : r - 1 ≠ 0) (hne1 : (r - 1) ^ 2 ≠ 0) :
    deriv (fun r ↦ log r / (r - 1)) r = (1 - 1 / r - log r) / (r - 1) ^ 2 := by
  have hder : HasDerivAt (fun r ↦ log r / (r - 1)) _ r :=
    ((hasDerivAt_id' _).log (by positivity)).fun_div ((hasDerivAt_id' _).sub_const 1) hne
  rw [hder.deriv]
  field_simp

end TemperatureTransientAndPeakTimeOf
